import Mathlib

/-!
# Plane waves in a flat isotropic elastic sheet

A flat, isotropic, linearly elastic sheet carries a static plane displacement wave u(r) = U sin(k·r), with the displacement in the plane of the sheet. The elastic energy per unit area is μ uᵢⱼuᵢⱼ + (λ/2) uₖₖ², with the strain uᵢⱼ = (∂ᵢuⱼ + ∂ⱼuᵢ)/2 and repeated indices summed. The Lamé coefficients λ and μ of the sheet are lamS and muS. The wavevector k has the Cartesian components kx and ky, and the displacement amplitude U has the components U1 along x and U2 along y. All these quantities are taken to be positive. The stiffness is muS for a transverse wave and lamS + 2 muS for a longitudinal wave.
-/

open Real

namespace PlaneWavesInAFlatIsotropic

/-- The elastic energy per unit area where the strain of the plane wave reaches its amplitude, written with the strain amplitudes, equals half the sum of μ|k|²|U|² and (λ + μ)(k·U)². -/
theorem peak_energy_density_eq_wavevector_form (kx ky U1 U2 lamS muS : ℝ) (hkx : 0 < kx) (hky : 0 < ky) (hU1 : 0 < U1) (hU2 : 0 < U2)
    (hlamS : 0 < lamS) (hmuS : 0 < muS) :
    muS * (kx ^ 2 * U1 ^ 2 + ky ^ 2 * U2 ^ 2 + (kx * U2 + ky * U1) ^ 2 / 2) + lamS / 2 * (kx * U1 + ky * U2) ^ 2 = (muS * (kx ^ 2 + ky ^ 2) * (U1 ^ 2 + U2 ^ 2) + (lamS + muS) * (kx * U1 + ky * U2) ^ 2) / 2 := by
  ring

/-- The reciprocals of the transverse stiffness μ and the longitudinal stiffness λ + 2μ add up to (3μ + λ)/(μ(2μ + λ)). -/
theorem sum_of_inverse_stiffnesses (lamS muS : ℝ) (hlamS : 0 < lamS) (hmuS : 0 < muS) :
    1 / muS + 1 / (lamS + 2 * muS) = (3 * muS + lamS) / (muS * (2 * muS + lamS)) := by
  field_simp
  ring

end PlaneWavesInAFlatIsotropic
